import Mathlib

/-!
# Resonant extinction and host-index response of a Drude metal nanorod

A small spheroidal metal rod of volume vS, in a lossless host of refractive index nS, is modelled as a point dipole driven along a principal axis with depolarization factor LS. The Drude metal has background permittivity bS, plasma frequency pS and damping rate gS. Frequencies are angular, and c = 1.

The following model expressions are premises. With the weighted permittivity DS = LS·bS + (1 − LS)·nS², the squared resonance frequency is W2 = ω₀² = LS·pS²/DS and the resonance strength is AS = nS²·pS²/DS². The radiative damping rate at ω₀ is grS = vS·AS·nS³·W2/(6π), and its share of the total damping is etS = grS/(gS + grS). With the nonresonant part of the polarizability dropped, the extinction cross section at ω₀ is CrS = nS·vS·AS/(gS + grS).

At resonance, the host wavenumber is k = nS·ω₀ and the vacuum wavelength is λ₀ = 2π/ω₀.
-/

open Real

namespace ResonantExtinctionAndHostIndexResponse

/-- The model's extinction cross section at resonance, CrS, equals 6π/k² times the radiative share etS of the damping, where k² = nS²·W2. -/
theorem resonant_extinction_eq_six_pi_radiative_share_div_wavenumber_sq (nS gS vS pS bS LS DS AS W2 grS CrS etS : ℝ) (hnS : 0 < nS) (hgS : 0 < gS) (hvS : 0 < vS)
    (hpS : 0 < pS) (hbS : 0 < bS) (hLS : 0 < LS) (hne : DS ^ 2 ≠ 0) (hne1 : DS ≠ 0)
    (hne2 : gS + grS ≠ 0) (hne3 : nS ^ 2 * W2 ≠ 0) (eDS : DS = LS * bS + (1 - LS) * nS ^ 2)
    (eAS : AS = nS ^ 2 * pS ^ 2 / DS ^ 2) (eW2 : W2 = LS * pS ^ 2 / DS)
    (egrS : grS = vS * AS * nS ^ 3 * W2 / (6 * π)) (eCrS : CrS = nS * vS * AS / (gS + grS))
    (eetS : etS = grS / (gS + grS)) :
    CrS = 6 * π * etS / (nS ^ 2 * W2) := by
  subst eetS eCrS egrS eW2 eAS eDS
  field_simp

/-- At fixed LS, bS and pS, the quantity −(nS/2)·d(ln ω₀²)/d(nS), which is d(ln λ₀)/d(ln nS), equals (1 − LS)·nS²/DS, the host's share of the weighted permittivity DS. -/
theorem dlog_resonance_wavelength_dlog_host_index_eq_host_share (nS pS bS LS DS : ℝ) (hnS : 0 < nS) (hpS : 0 < pS) (hbS : 0 < bS) (hLS : 0 < LS)
    (hne : LS * bS + (1 - LS) * nS ^ 2 ≠ 0) (hne1 : DS ≠ 0)
    (eDS : DS = LS * bS + (1 - LS) * nS ^ 2) :
    (-nS) * deriv (fun nS ↦ log (LS * pS ^ 2 / (LS * bS + (1 - LS) * nS ^ 2))) nS / 2 = (1 - LS) * nS ^ 2 / DS := by
  subst eDS
  have hder : HasDerivAt (fun nS ↦ log (LS * pS ^ 2 / (LS * bS + (1 - LS) * nS ^ 2))) _ nS :=
    ((hasDerivAt_const _ (LS * pS ^ 2)).fun_div ((((hasDerivAt_id' _).fun_pow 2).const_mul (1 - LS)).const_add (LS * bS)) hne).log (by positivity)
  rw [hder.deriv]
  field_simp
  ring

end ResonantExtinctionAndHostIndexResponse
